import Mathlib

/-!
# Slip conditions for the velocity profile of a gas in a plane gap

A gas flows in a plane gap of height H between a fixed wall at y = 0 and a wall at y = H that slides along x at speed V. The flow is taken as locally parallel to x and without inertia. The viscosity is eta, and G = dp/dx is the pressure gradient, positive when the pressure p rises in the direction of wall motion. At both walls first-order slip is assumed, with the mean free path lam as slip length: the velocity difference between wall and gas is lam times the velocity gradient at the wall. The velocity profile considered is u(y) = V·(y + lam)/(H + 2·lam) − G/(2·eta)·(y·(H − y) + lam·H), where y is the distance from the fixed wall and u is the gas velocity along x, measured relative to the fixed wall.
-/

open Real

namespace SlipConditionsForTheVelocityProfile

/-- At the fixed wall, the gas velocity given by the profile equals the slip length times the derivative of the profile with respect to y. -/
theorem slip_condition_at_fixed_wall (H lam V eta G : ℝ) (hH : 0 < H) (hlam : 0 < lam) (hV : 0 < V) (heta : 0 < eta)
    (hG : 0 < G) :
    V * (0 + lam) / (H + 2 * lam) - G / (2 * eta) * (0 * (H - 0) + lam * H) = lam * deriv (fun y ↦ V * (y + lam) / (H + 2 * lam) - G / (2 * eta) * (y * (H - y) + lam * H)) 0 := by
  have hder : HasDerivAt (fun y ↦ V * (y + lam) / (H + 2 * lam) - G / (2 * eta) * (y * (H - y) + lam * H)) _ 0 :=
    ((((hasDerivAt_id' _).add_const lam).const_mul V).div_const (H + 2 * lam)).fun_sub ((((hasDerivAt_id' _).fun_mul ((hasDerivAt_id' _).const_sub H)).add_const (lam * H)).const_mul (G / (2 * eta)))
  rw [hder.deriv]
  ring

/-- At the moving wall, the wall speed minus the gas velocity given by the profile equals the slip length times the derivative of the profile with respect to y. -/
theorem slip_condition_at_moving_wall (H lam V eta G : ℝ) (hH : 0 < H) (hlam : 0 < lam) (hV : 0 < V) (heta : 0 < eta)
    (hG : 0 < G) :
    V - (V * (H + lam) / (H + 2 * lam) - G / (2 * eta) * (H * (H - H) + lam * H)) = lam * deriv (fun y ↦ V * (y + lam) / (H + 2 * lam) - G / (2 * eta) * (y * (H - y) + lam * H)) H := by
  have hder : HasDerivAt (fun y ↦ V * (y + lam) / (H + 2 * lam) - G / (2 * eta) * (y * (H - y) + lam * H)) _ H :=
    ((((hasDerivAt_id' _).add_const lam).const_mul V).div_const (H + 2 * lam)).fun_sub ((((hasDerivAt_id' _).fun_mul ((hasDerivAt_id' _).const_sub H)).add_const (lam * H)).const_mul (G / (2 * eta)))
  rw [hder.deriv]
  field_simp
  ring

end SlipConditionsForTheVelocityProfile
